import Mathlib

/-!
# Gated two-dimensional electron layer: RPA energy and sensitivity of the inferred Bohr radius

A two-dimensional electron layer lies at distance d from a metal gate. Energies are divided by ħ²/m* (m* is the band mass); a is the effective Bohr radius. Here k is the wavenumber, nn the density, ss the structure factor of a Slater–Jastrow state, sz that of its determinant alone, and vv = 2π(1−exp(−2kd))/(ak) the pair interaction.

The premises come from the random-phase approximation: the Jastrow pair function is u = (1/ss−1/sz)/(2·nn), and each nonzero wavevector contributes nn·k²·u²·ss + vv·(ss−1), divided by twice the area, to the energy per electron.

At the energy minimum, Y = k³(1/ss²−1/sz²)/(8π·nn) equals (1−exp(−2kd))/a. Let ya and yb be the values of Y at k₁ and 2k₁, and q = exp(−2k₁d). Then yb = ya·(1+q) and 1/a = ya²/(2·ya−yb), which are taken as given.
-/

open Real

namespace GatedTwoDimensionalElectronLayerRpa

/-- Substituting u = (1/ss − 1/sz)/(2·nn) into the energy term nn·k²·u²·ss + vv·(ss − 1) gives k²/(4·nn)·(1/ss − 2/sz + ss/sz²) + vv·(ss − 1). -/
theorem energy_term_in_terms_of_structure_factor (k nn ss sz vv : ℝ) (hk : 0 < k) (hnn : 0 < nn) (hss : 0 < ss) (hsz : 0 < sz)
    (hvv : 0 < vv) :
    nn * k ^ 2 * ((1 / ss - 1 / sz) / (2 * nn)) ^ 2 * ss + vv * (ss - 1) = k ^ 2 / (4 * nn) * (1 / ss - 2 / sz + ss / sz ^ 2) + vv * (ss - 1) := by
  field_simp
  ring

/-- At fixed ya, the logarithmic derivative of the inferred 1/a = ya²/(2·ya − yb) with respect to the second reduced reading, yb·∂ln(1/a)/∂yb, equals (1 + q)/(1 − q) at yb = ya·(1 + q), for positive ya and q with q ≠ 1. -/
theorem log_sensitivity_of_inverse_bohr_radius_to_second_reading (ya q : ℝ) (hya : 0 < ya) (hq : 0 < q) (hne : 2 * ya - ya * (1 + q) ≠ 0)
    (hne1 : 1 - q ≠ 0) :
    ya * (1 + q) * deriv (fun yb ↦ log (ya ^ 2 / (2 * ya - yb))) (ya * (1 + q)) = (1 + q) / (1 - q) := by
  have hder : HasDerivAt (fun yb ↦ log (ya ^ 2 / (2 * ya - yb))) _ (ya * (1 + q)) :=
    ((hasDerivAt_const _ (ya ^ 2)).fun_div ((hasDerivAt_id' _).const_sub (2 * ya)) (by positivity)).log (by positivity)
  rw [hder.deriv]
  grind

end GatedTwoDimensionalElectronLayerRpa
